import Mathlib

/-!
# Growth of a Ni₂Si layer by grain-boundary and lattice diffusion

A planar Ni₂Si layer of thickness x, initially zero, grows with time t at constant temperature T by steady nickel diffusion. Its square columnar grains have width d, and the nickel chemical potential drops by a constant Δμ across the layer. With grain-boundary transport alone, dx/dt = A/(x·d), where A = 2δD_bΔμ/(k_BT), δ is the boundary width and D_b the boundary diffusivity. Lattice diffusion with diffusivity D_l multiplies this rate by 1+ep, where ep = D_l·d/(2δD_b) is the ratio of lattice flux to boundary flux.

The first theorem concerns constant d without lattice flux. The second concerns grains coarsening as dⁿ = κt, with constant κ>0 and coarsening exponent n (n>1 in the model). It takes as given that the growth exponent, the derivative of ln x with respect to ln t, is m = (p/2)(1+ep)/(1+p·ep), where p = 1−1/n.
-/

open Real

namespace GrowthOfANiSiLayer

/-- For positive t, A and constant grain width d, the thickness x = √(2At/d) satisfies the growth law for grain-boundary transport alone, dx/dt = A/(x·d). -/
theorem parabolic_thickness_solves_boundary_growth_law (t A d : ℝ) (ht : 0 < t) (hA : 0 < A) (hd : 0 < d) :
    deriv (fun t ↦ √(2 * A * t / d)) t = A / (√(2 * A * t / d) * d) := by
  have hder : HasDerivAt (fun t ↦ √(2 * A * t / d)) _ t :=
    (((hasDerivAt_id' _).const_mul (2 * A)).div_const d).sqrt (by positivity)
  rw [hder.deriv]
  ring

/-- For coarsening grains, the growth exponent m = (p/2)(1+ep)/(1+p·ep), with p = 1−1/n and n > 0, has derivative p/(2n) with respect to the flux ratio ep at ep = 0. -/
theorem growth_exponent_slope_at_zero_lattice_flux (n : ℝ) (hn : 0 < n) (hne : 1 + (1 - 1 / n) * 0 ≠ 0) :
    deriv (fun ep ↦ (1 - 1 / n) / 2 * (1 + ep) / (1 + (1 - 1 / n) * ep)) 0 = (1 - 1 / n) / (2 * n) := by
  have hder : HasDerivAt (fun ep ↦ (1 - 1 / n) / 2 * (1 + ep) / (1 + (1 - 1 / n) * ep)) _ 0 :=
    (((hasDerivAt_id' _).const_add 1).const_mul ((1 - 1 / n) / 2)).fun_div (((hasDerivAt_id' _).const_mul (1 - 1 / n)).const_add 1) (by positivity)
  rw [hder.deriv]
  ring

end GrowthOfANiSiLayer
